import Mathlib

/-!
# Pressurised circular blister: edge conditions and bending energy

A thin, isotropic, linearly elastic plate is bonded to a rigid block except on a disc of radius a. A uniform pressure difference p lifts it off this disc. The deflection is small compared with the thickness, and mid-plane stretching is neglected (Kirchhoff theory). D is the bending stiffness, Ed³/(12(1−ν²)) for Young modulus E, thickness d and Poisson ratio ν; a, p and D are positive.

The following results of plate theory are taken as given. At distance r from the centre, the deflection away from the block is w(r) = p(a² − r²)²/(64D). The central deflection is w0 = pa⁴/(64D), and the volume swept out by the plate is Vol = πa²·w0/3. At equilibrium the bending energy equals p·Vol/2.
-/

open Real

namespace PressurisedCircularBlisterEdgeConditionsAnd

/-- The deflection p(a² − r²)²/(64D), evaluated at the edge r = a of the blister, is zero. -/
theorem deflection_vanishes_at_edge (a p D : ℝ) (ha : 0 < a) (hp : 0 < p) (hD : 0 < D) :
    p * (a ^ 2 - a ^ 2) ^ 2 / (64 * D) = 0 := by
  ring

/-- The derivative of the deflection p(a² − r²)²/(64D) with respect to r is zero at the edge r = a. -/
theorem slope_vanishes_at_edge (a p D : ℝ) (ha : 0 < a) (hp : 0 < p) (hD : 0 < D) :
    deriv (fun r ↦ p * (a ^ 2 - r ^ 2) ^ 2 / (64 * D)) a = 0 := by
  have hder : HasDerivAt (fun r ↦ p * (a ^ 2 - r ^ 2) ^ 2 / (64 * D)) _ a :=
    (((((hasDerivAt_id' _).fun_pow 2).const_sub (a ^ 2)).fun_pow 2).const_mul p).div_const (64 * D)
  rw [hder.deriv]
  ring

/-- With w0 = pa⁴/(64D) and Vol = πa²·w0/3, the expression p·Vol/2 for the bending energy equals 96·D·Vol²/(πa⁶). -/
theorem bending_energy_in_terms_of_volume (a p D w0 Vol : ℝ) (ha : 0 < a) (hp : 0 < p) (hD : 0 < D)
    (ew0 : w0 = p * a ^ 4 / (64 * D)) (eVol : Vol = π * a ^ 2 * w0 / 3) :
    96 * D * Vol ^ 2 / (π * a ^ 6) = p * Vol / 2 := by
  subst eVol ew0
  field_simp
  ring

end PressurisedCircularBlisterEdgeConditionsAnd
